import Mathlib

/-!
# Longitudinal magnetoresistance of a cubic four-valley semiconductor

A model p-type semiconductor has four equally filled ellipsoidal hole valleys with axes along the body diagonals of the cubic cell. Current and magnetic field B are parallel, along a cube edge or a body diagonal. The motion is classical, the electric field is weak, and all valleys share one relaxation time τ(ε) with a finite average. The symbol kk is the mass ratio m_l/m_t, where m_l and m_t are the effective masses along and across a valley axis. ρ₀ and ρ_∞ are the resistivities along B at zero field and in the high-field limit. For the half-way field, τ is independent of energy, q is the hole charge, n is the total hole density, and conductivity is in units of nq²τ/m_t.
-/

open Real

namespace LongitudinalMagnetoresistanceOfACubicFour

/-- For B along a cube edge, the product form of ρ_∞/ρ₀, (2kk + 1)(kk + 2)/(9kk), equals 1 + 2(kk − 1)²/(9kk). -/
theorem edge_resistivity_ratio_eq_one_add_rise (kk : ℝ) (hkk : 0 < kk) :
    (2 * kk + 1) * (kk + 2) / (9 * kk) = 1 + 2 * (kk - 1) ^ 2 / (9 * kk) := by
  field_simp
  ring

/-- For B along a body diagonal, the product form of ρ_∞/ρ₀, (2kk + 1)(kk + 8)/(3(7kk + 2)), equals 1 + 2(kk − 1)²/(3(7kk + 2)). -/
theorem diagonal_resistivity_ratio_eq_one_add_rise (kk : ℝ) (hkk : 0 < kk) :
    (2 * kk + 1) * (kk + 8) / (3 * (7 * kk + 2)) = 1 + 2 * (kk - 1) ^ 2 / (3 * (7 * kk + 2)) := by
  field_simp
  ring

/-- For B along a cube edge, the formula for the conductivity along B, taken at (qτB/m_t)² = 3kk/(kk + 2), gives the mean of the zero-field value (2kk + 1)/(3kk) and the high-field value 3/(kk + 2). -/
theorem edge_conductivity_at_half_way_field_eq_mean_of_limits (kk : ℝ) (hkk : 0 < kk) :
    (2 * kk + 1 + 3 * (3 * kk / (kk + 2))) / (3 * kk + (kk + 2) * (3 * kk / (kk + 2))) = ((2 * kk + 1) / (3 * kk) + 3 / (kk + 2)) / 2 := by
  field_simp
  ring

end LongitudinalMagnetoresistanceOfACubicFour
